import Mathlib

/-!
# The hard-sphere Mayer bond in fundamental measures and the second virial coefficient of a binary mixture

A dilute classical mixture of additive hard spheres (radii a, b; centre distance r) is treated at second virial order. Its Mayer bond decomposes into convolutions of weights: w₃ (ball), w₂ (surface), w₁ = w₂/(4π·radius), w₀ = w₂/(4π·radius²) and vector weights. For intersecting surfaces, capa and capb are the fractions of surfaces a and b inside the other sphere; cosg is the cosine between their normals. W2a is the Fourier transform of sphere a's w₂ at wave number k. The excluded volume is v = (4πb³/3)·br, with q = a/b. In the uniform gas, rho is the total number density, x the mole fraction of b, m1, m2, m3 the densities weighted with w₁, w₂, w₃, and Phi the excess free energy density over k_BT. Ba, Bb, Bx are the pure-a, pure-b and mixture second virial coefficients; y = Bx·rho; p = Bx·P/(k_BT) at pressure P.
-/

open Real

namespace TheHardSphereMayerBondIn

/-- The derivative with respect to b of the overlap volume of two intersecting spheres, divided by the area 4πb², is the surface fraction capb = (a² − (r − b)²)/(4br). -/
theorem surface_fraction_b_from_overlap_volume (a b r capb : ℝ) (ha : 0 < a) (hb : 0 < b) (hr : 0 < r)
    (ecapb : capb = (a ^ 2 - (r - b) ^ 2) / (4 * b * r)) :
    deriv (fun b ↦ π * (a + b - r) ^ 2 * (r ^ 2 + 2 * r * (a + b) - 3 * (a - b) ^ 2) / (12 * r)) b / (4 * π * b ^ 2) = capb := by
  subst ecapb
  have hder : HasDerivAt (fun b ↦ π * (a + b - r) ^ 2 * (r ^ 2 + 2 * r * (a + b) - 3 * (a - b) ^ 2) / (12 * r)) _ b :=
    ((((((hasDerivAt_id' _).const_add a).sub_const r).fun_pow 2).const_mul π).fun_mul (((((hasDerivAt_id' _).const_add a).const_mul (2 * r)).const_add (r ^ 2)).fun_sub ((((hasDerivAt_id' _).const_sub a).fun_pow 2).const_mul 3))).div_const (12 * r)
  rw [hder.deriv]
  field_simp
  ring

/-- The derivative with respect to a of the overlap volume of two intersecting spheres, divided by the area 4πa², is the surface fraction capa = (b² − (r − a)²)/(4ar). -/
theorem surface_fraction_a_from_overlap_volume (a b r capa : ℝ) (ha : 0 < a) (hb : 0 < b) (hr : 0 < r)
    (ecapa : capa = (b ^ 2 - (r - a) ^ 2) / (4 * a * r)) :
    deriv (fun a ↦ π * (a + b - r) ^ 2 * (r ^ 2 + 2 * r * (a + b) - 3 * (a - b) ^ 2) / (12 * r)) a / (4 * π * a ^ 2) = capa := by
  subst ecapa
  have hder : HasDerivAt (fun a ↦ π * (a + b - r) ^ 2 * (r ^ 2 + 2 * r * (a + b) - 3 * (a - b) ^ 2) / (12 * r)) _ a :=
    ((((((hasDerivAt_id' _).add_const b).sub_const r).fun_pow 2).const_mul π).fun_mul (((((hasDerivAt_id' _).add_const b).const_mul (2 * r)).const_add (r ^ 2)).fun_sub ((((hasDerivAt_id' _).sub_const b).fun_pow 2).const_mul 3))).div_const (12 * r)
  rw [hder.deriv]
  field_simp
  ring

/-- Multiplying 2πab/r, the convolution of the weights w₂ of two intersecting surfaces, by 1/(4πa) + 1/(4πb) gives (a + b)/(2r) for the two scalar terms that pair w₁ with w₂. -/
theorem scalar_surface_terms_sum (a b r : ℝ) (ha : 0 < a) (hb : 0 < b) (hr : 0 < r) :
    (1 / (4 * π * a) + 1 / (4 * π * b)) * 2 * π * a * b / r = (a + b) / (2 * r) := by
  field_simp
  ring

/-- With cosg = (a² + b² − r²)/(2ab), the two surface fractions and the combined scalar and vector term (a + b)/(2r)·(1 − cosg) add up to 1. -/
theorem bond_terms_sum_to_one_for_intersecting_surfaces (a b r capa capb cosg : ℝ) (ha : 0 < a) (hb : 0 < b) (hr : 0 < r)
    (ecapa : capa = (b ^ 2 - (r - a) ^ 2) / (4 * a * r))
    (ecapb : capb = (a ^ 2 - (r - b) ^ 2) / (4 * b * r))
    (ecosg : cosg = (a ^ 2 + b ^ 2 - r ^ 2) / (2 * a * b)) :
    capb + capa + (a + b) / (2 * r) * (1 - cosg) = 1 := by
  subst ecosg ecapb ecapa
  field_simp
  ring

/-- The derivative with respect to the radius a of 4π(sin ka − ka cos ka)/k³, the Fourier transform of the ball weight, is W2a = 4πa sin(ka)/k, that of the surface weight. -/
theorem radius_derivative_of_ball_transform_eq_surface_transform (a k W2a : ℝ) (ha : 0 < a) (hk : 0 < k) (eW2a : W2a = 4 * π * a * sin (k * a) / k) :
    deriv (fun a ↦ 4 * π * (sin (k * a) - k * a * cos (k * a)) / k ^ 3) a = W2a := by
  subst eW2a
  have hder : HasDerivAt (fun a ↦ 4 * π * (sin (k * a) - k * a * cos (k * a)) / k ^ 3) _ a :=
    ((((hasDerivAt_id' _).const_mul k).sin.fun_sub (((hasDerivAt_id' _).const_mul k).fun_mul ((hasDerivAt_id' _).const_mul k).cos)).const_mul (4 * π)).div_const (k ^ 3)
  rw [hder.deriv]
  field_simp
  ring

/-- The excluded volume v = 4π(a + b)³/3 equals (4πb³/3)·[(1 + q³) + 3q(1 + q)] with q = a/b. -/
theorem excluded_volume_split_by_size_ratio (a b v : ℝ) (ha : 0 < a) (hb : 0 < b) (ev : v = 4 * π * (a + b) ^ 3 / 3) :
    4 * π * b ^ 3 / 3 * (1 + (a / b) ^ 3 + 3 * (a / b) * (1 + a / b)) = v := by
  subst ev
  field_simp
  ring

/-- The group 3q(1 + q), which comes from pairing w₁ with w₂, makes up the share 3q/(1 + q)² of the reduced excluded volume br = 1 + q³ + 3q(1 + q). -/
theorem mixed_term_share_of_excluded_volume (q br : ℝ) (hq : 0 < q) (ebr : br = 1 + q ^ 3 + 3 * q * (1 + q)) :
    3 * q * (1 + q) / br = 3 * q / (1 + q) ^ 2 := by
  subst ebr
  field_simp
  ring

/-- In a uniform binary mixture, Phi = rho·m3 + m1·m2 equals Bx·rho², where Bx = (1 − x)²·Ba + x(1 − x)·v + x²·Bb, Ba = 16πa³/3 and Bb = 16πb³/3. -/
theorem uniform_free_energy_density_eq_second_virial_form (a b rho x Ba Bb v Bx m1 m2 m3 Phi : ℝ) (ha : 0 < a) (hb : 0 < b) (hrho : 0 < rho)
    (hx : 0 < x) (eBa : Ba = 16 * π * a ^ 3 / 3) (eBb : Bb = 16 * π * b ^ 3 / 3)
    (ev : v = 4 * π * (a + b) ^ 3 / 3)
    (eBx : Bx = (1 - x) ^ 2 * Ba + x * (1 - x) * v + x ^ 2 * Bb)
    (em1 : m1 = rho * ((1 - x) * a + x * b))
    (em2 : m2 = rho * 4 * π * ((1 - x) * a ^ 2 + x * b ^ 2))
    (em3 : m3 = rho * 4 * π / 3 * ((1 - x) * a ^ 3 + x * b ^ 3))
    (ePhi : Phi = rho * m3 + m1 * m2) :
    Phi = Bx * rho ^ 2 := by
  subst ePhi em3 em2 em1 eBx ev eBb eBa
  ring

/-- For a positive reduced pressure p, the reduced density y = (√(1 + 4p) − 1)/2 satisfies the second-order virial equation of state y + y² = p. -/
theorem reduced_density_solves_virial_equation_of_state (p y : ℝ) (hp : 0 < p) (ey : y = (√(1 + 4 * p) - 1) / 2) :
    y + y ^ 2 = p := by
  subst ey
  grind

end TheHardSphereMayerBondIn
